import Mathlib

/-!
# Water uptake of a resist film between softbake and exposure

A dry diazonaphthoquinone–novolac resist film of constant thickness L on an impermeable substrate absorbs water by Fickian diffusion with constant diffusivity D. Its surface is held at the equilibrium concentration c_eq. In the theorems, x is the height above the substrate divided by L, and tau = Dt/L² is the scaled time, t being the elapsed time.

The local deficit 1 − c/c_eq, where c is the water concentration, is a sum of modes proportional to cos(kₙx)·exp(−kₙ²·tau), with scaled wavenumbers kₙ = (2n+1)π/2. The mean uptake, the water content divided by its equilibrium value, is 1 plus the sum of the terms −8/(π²(2n+1)²)·exp(−(2n+1)²π²·tau/4). The mode index n takes the values 0, 1, 2, …; the theorems treat it as a real number and concern individual modes.
-/

open Real

namespace WaterUptakeOfAResistFilm

/-- One plus the derivative of the mode profile cos((2n+1)πx/2) with respect to x equals one at x = 0. That is, the profile has zero slope at the substrate. -/
theorem mode_has_zero_slope_at_substrate (n : ℝ) :
    1 + deriv (fun x ↦ cos ((2 * n + 1) * π * x / 2)) 0 = 1 := by
  have hder : HasDerivAt (fun x ↦ cos ((2 * n + 1) * π * x / 2)) _ 0 :=
    (((hasDerivAt_id' _).const_mul ((2 * n + 1) * π)).div_const 2).cos
  rw [hder.deriv]
  norm_num

/-- For tau > 0 and π²(2n+1)² ≠ 0, the mean uptake term −8/(π²(2n+1)²)·exp(−(2n+1)²π²·tau/4) has the derivative 2·exp(−(2n+1)²π²·tau/4) with respect to tau. -/
theorem time_derivative_of_mean_uptake_term (tau n : ℝ) (htau : 0 < tau) (hne : π ^ 2 * (2 * n + 1) ^ 2 ≠ 0) :
    deriv (fun tau ↦ (-8) / (π ^ 2 * (2 * n + 1) ^ 2) * exp ((-(2 * n + 1) ^ 2) * π ^ 2 * tau / 4)) tau = 2 * exp ((-(2 * n + 1) ^ 2) * π ^ 2 * tau / 4) := by
  have hder : HasDerivAt (fun tau ↦ (-8) / (π ^ 2 * (2 * n + 1) ^ 2) * exp ((-(2 * n + 1) ^ 2) * π ^ 2 * tau / 4)) _ tau :=
    (((hasDerivAt_id' _).const_mul ((-(2 * n + 1) ^ 2) * π ^ 2)).div_const 4).exp.const_mul ((-8) / (π ^ 2 * (2 * n + 1) ^ 2))
  rw [hder.deriv]
  grind

/-- The scaled decay rate kₙ² = ((2n+1)π/2)² of mode n minus the rate k₀² = (π/2)² of the slowest mode equals n(n+1)π². -/
theorem decay_rate_difference_from_slowest_mode (n : ℝ) :
    ((2 * n + 1) * π / 2) ^ 2 - (π / 2) ^ 2 = n * (n + 1) * π ^ 2 := by
  ring

end WaterUptakeOfAResistFilm
